import Mathlib

/-!
# Equilibrium conversion of trichlorosilane by disproportionation

Pure SiHCl₃ is fed to a reactor at fixed temperature and reaches equilibrium through the single reaction 2 SiHCl₃ ⇌ SiH₂Cl₂ + SiCl₄ in an ideal gas. The conversion is the fraction of the SiHCl₃ fed that has been consumed; at equilibrium it is 2√kq / (1 + 2√kq), where kq is the equilibrium constant of the reaction as written. The variable u is the natural logarithm of this constant. The function log (1 + 2 exp (u/2)) is the limit, for a large number of molecules fed, of the logarithm of the partition function per molecule fed. This partition function sums the weights of all possible populations, each relative to the weight of the unreacted feed.
-/

open Real

namespace EquilibriumConversionOfTrichlorosilaneByDisproportionation

/-- At the conversion 2√kq / (1 + 2√kq), the squared ratio of the mole fraction of either product to that of the remaining SiHCl₃ equals the equilibrium constant kq. -/
theorem conversion_satisfies_mass_action (kq : ℝ) (hkq : 0 < kq) (hne : 1 - 2 * √kq / (1 + 2 * √kq) ≠ 0) :
    (2 * √kq / (1 + 2 * √kq) / 2 / (1 - 2 * √kq / (1 + 2 * √kq))) ^ 2 = kq := by
  field_simp
  rw [Real.sq_sqrt (by positivity)]
  ring

/-- For u > 0, twice the derivative of the limiting function log (1 + 2 exp (u/2)) with respect to u equals the conversion, written as 2 exp (u/2) / (1 + 2 exp (u/2)). -/
theorem conversion_from_log_partition_function_slope (u : ℝ) (hu : 0 < u) :
    2 * deriv (fun u ↦ log (1 + 2 * exp (u / 2))) u = 2 * exp (u / 2) / (1 + 2 * exp (u / 2)) := by
  have hder : HasDerivAt (fun u ↦ log (1 + 2 * exp (u / 2))) _ u :=
    ((((hasDerivAt_id' _).div_const 2).exp.const_mul 2).const_add 1).log (by positivity)
  rw [hder.deriv]
  ring

end EquilibriumConversionOfTrichlorosilaneByDisproportionation
